import Mathlib

/-!
# Algebraic steps in the one-loop on-shell self-energy and vertex of QED

The setting is one-loop QED in Feynman gauge and the on-shell scheme, in d = 4 − 2ε dimensions, with ε written ep. The lepton has mass m, and lam is a regulating photon mass. The Feynman parameter x weights the lepton denominator and 1 − x the photon denominator. At external momentum p, the combined self-energy denominator is (ℓ² − Δ)², with shifted loop momentum ℓ and Δ = x·m² + (1 − x)·lam² − x(1 − x)p². At zero momentum transfer, the ℓ-independent vertex numerator between on-shell spinors is m²·nx·γ^μ. To first order, the wave function constant Z₂ satisfies Z₂ − 1 = Σ′(m), the self-energy's derivative with respect to γ·p on shell. For lam = 0, its Feynman-parameter integrals are continued in ε and share the factor Cₘ = (α/4π)Γ(ε)(4πκ²/m²)^ε, with fine-structure constant α and mass scale κ. The Dirac algebra and integrals are taken as given.
-/

open Real

namespace AlgebraicStepsInTheOneLoop

/-- At p² = (m + lam)², the quantity Δ in the self-energy denominator equals the perfect square (x·m − (1 − x)·lam)². -/
theorem delta_is_perfect_square_at_threshold (x m lam : ℝ) (hx : 0 < x) (hm : 0 < m) (hlam : 0 < lam) :
    x * m ^ 2 + (1 - x) * lam ^ 2 - x * (1 - x) * (m + lam) ^ 2 = (x * m - (1 - x) * lam) ^ 2 := by
  ring

/-- With d = 4 − 2ε and y = 1 − x, the vertex numerator coefficient (2 − d)(1 + y²) + 2dy equals nx = 4 − 4x − 2(1 − ε)x². -/
theorem on_shell_vertex_numerator_polynomial (x ep nx : ℝ) (hx : 0 < x) (hep : 0 < ep) (enx : nx = 4 - 4 * x - 2 * (1 - ep) * x ^ 2) :
    (2 - (4 - 2 * ep)) * (1 + (1 - x) ^ 2) + 2 * (4 - 2 * ep) * (1 - x) = nx := by
  subst enx
  ring

/-- For ε > 0 with ε ≠ 1/2 and ε ≠ 1, the two integrated contributions to Z₂ − 1 at zero photon mass, in units of Cₘ, add up to −(3 − 2ε)/(1 − 2ε). -/
theorem sum_of_z2_terms_in_dimensional_regularisation (ep : ℝ) (hep : 0 < ep) (hne : (1 - 2 * ep) * (2 - 2 * ep) ≠ 0)
    (hne1 : 2 * ep * (1 - 2 * ep) ≠ 0) (hne2 : 2 * (1 - 2 * ep) ≠ 0) (hne3 : 1 - 2 * ep ≠ 0) :
    (-2) * (1 - ep) / ((1 - 2 * ep) * (2 - 2 * ep)) + 4 * ep * ((-1) / (2 * ep * (1 - 2 * ep)) + 1 / (2 * (1 - 2 * ep))) = (-(3 - 2 * ep)) / (1 - 2 * ep) := by
  grind

end AlgebraicStepsInTheOneLoop
